import Mathlib

/-!
# Transistor counts of series-parallel and ladder parity networks

An nMOS pull-down network computes the parity of nn inputs. Its transistors are bidirectional switches, each driven by an input or its complement; drivers are not counted. A series-parallel network needs at least nn² transistors (Khrapchenko's bound). Write nn = 2ᵐ+r with integers m ≥ 0 and 0 ≤ r < 2ᵐ, and let t = r/2ᵐ. A balanced series-parallel construction uses 4ᵐ(1+3t) transistors, which is (1+3t)/(1+t)² times the bound. A ladder with shared nodes uses 4·nn−4 transistors for one output (nn ≥ 2) and 4·nn−2 for two complementary outputs. A cascode voltage-switch logic cell consists of two pMOS loads and either the two-output ladder or two separate series-parallel networks. These counts are taken as given. The theorems are algebraic identities comparing them, with nn and t treated as positive real numbers.
-/

open Real

namespace TransistorCountsOfSeriesParallelAnd

/-- For t > 0, the ratio (1+3t)/(1+t)² of the balanced construction's size to the series-parallel bound equals 9/8 minus (3t−1)²/(8(1+t)²). -/
theorem balanced_size_ratio_eq_nine_eighths_sub_square_term (t : ℝ) (ht : 0 < t) :
    (1 + 3 * t) / (1 + t) ^ 2 = 9 / 8 - (3 * t - 1) ^ 2 / (8 * (1 + t) ^ 2) := by
  field_simp
  ring

/-- The series-parallel bound nn² minus the single-output ladder's transistor count 4·nn−4 equals (nn−2)². -/
theorem series_parallel_bound_sub_ladder_size_eq_square (nn : ℝ) (hnn : 0 < nn) :
    nn ^ 2 - (4 * nn - 4) = (nn - 2) ^ 2 := by
  ring

/-- With both loads included, the bound 2·nn²+2 for a cell of two series-parallel networks minus the ladder cell's transistor count (4·nn−2)+2 equals 2(nn−1)². -/
theorem series_parallel_cell_bound_sub_ladder_cell_size_eq_twice_square (nn : ℝ) (hnn : 0 < nn) :
    2 * nn ^ 2 + 2 - (4 * nn - 2 + 2) = 2 * (nn - 1) ^ 2 := by
  ring

end TransistorCountsOfSeriesParallelAnd
